import Mathlib

/-!
# Cartesian shells and real solid harmonics: a count and an f-type polynomial

A Cartesian shell of degree l has (l + 1)(l + 2)/2 monomials xⁱyʲzᵏ with i + j + k = l, while the spherical shell has 2l + 1 real solid harmonics. Passing from the first to the second discards harmonics of degree l − 2, l − 4, … multiplied by powers of r²; for l = 5 one of these is r²S₃₀. The theorems treat l as a real number.

The coordinates x, y, z are measured from the shell's centre, rho2 is ρ² = x² + y², and r2 is r² = ρ² + z². F20 and F30 are the Racah-normalised solid harmonics S₂₀ and S₃₀ (m = 0, degrees 2 and 3). Their expressions from the recurrence in l, starting at S₀₀ = 1 and S₁₀ = z, are taken as premises.
-/

open Real

namespace CartesianShellsAndRealSolidHarmonics

/-- The number of Cartesian monomials, (l + 1)(l + 2)/2, minus the number of solid harmonics, 2l + 1, equals l(l − 1)/2. -/
theorem cartesian_minus_spherical_count (l : ℝ) :
    (l + 1) * (l + 2) / 2 - (2 * l + 1) = l * (l - 1) / 2 := by
  ring

/-- For positive x, y, z, the recurrence expressions S₂₀ = (3z² − r²)/2 and S₃₀ = (5zS₂₀ − 2r²z)/3 give r²S₃₀ = z⁵ − z³ρ²/2 − 3zρ⁴/2. -/
theorem r_squared_times_s30_in_z_and_rho (x y z rho2 r2 F20 F30 : ℝ) (hx : 0 < x) (hy : 0 < y) (hz : 0 < z)
    (erho2 : rho2 = x ^ 2 + y ^ 2) (er2 : r2 = rho2 + z ^ 2)
    (eF20 : F20 = (3 * z * z - r2) / 2) (eF30 : F30 = (5 * z * F20 - 2 * r2 * z) / 3) :
    r2 * F30 = z ^ 5 - z ^ 3 * rho2 / 2 - 3 * z * rho2 ^ 2 / 2 := by
  subst eF30 eF20 er2 erho2
  ring

end CartesianShellsAndRealSolidHarmonics
